import Mathlib

/-!
# Pumping away the vapour of an evaporating residue

A fluoride residue evaporates in a chamber of volume vol while a pump removes the vapour. The temperature is constant and uniform, and the vapour is ideal, of one species and of uniform number density. It comes only from the residue and leaves the gas only by recondensing there or through the pump. The emitted flux does not depend on the vapour density.

sp is the effective pumping speed, referred to the chamber density. q is one quarter of the product of evaporation coefficient, mean molecular speed and full exposed area; gt is the same quantity for the area exposed at a given moment. Both sp and q are constant. n0 is the saturation number density, nst the steady density with the full area exposed, and nn the density at a given moment. nt is the density at time tt after a vapour-free start with the full area exposed.
-/

open Real

namespace PumpingAwayTheVapourOfAn

/-- The steady pumped rate sp · nst equals the saturation density divided by the sum of the two resistances 1/sp and 1/q. -/
theorem steady_pumped_rate_eq_series_resistance_form (sp q n0 nst : ℝ) (hsp : 0 < sp) (hq : 0 < q) (hn0 : 0 < n0)
    (enst : nst = n0 * q / (sp + q)) :
    sp * nst = n0 / (1 / sp + 1 / q) := by
  subst enst
  field_simp
  ring

/-- Net evaporation minus pumped rate, with gt for the area exposed at the moment, equals −(gt + sp) times the deviation nn − nst, minus (q − gt) times n0 − nst. -/
theorem net_vapour_gain_in_terms_of_deviation_from_steady_density (sp q n0 nn gt nst : ℝ) (hsp : 0 < sp) (hq : 0 < q) (hn0 : 0 < n0) (hnn : 0 < nn)
    (hgt : 0 < gt) (enst : nst = n0 * q / (sp + q)) :
    gt * (n0 - nn) - sp * nn = (-(gt + sp)) * (nn - nst) - (q - gt) * (n0 - nst) := by
  subst enst
  field_simp
  ring

/-- For the density nst · (1 − exp(−(sp + q) · tt / vol)), the chamber volume times the time derivative equals the net evaporation rate minus the pumped rate. -/
theorem exponential_density_rise_satisfies_molecular_balance (sp q n0 vol tt nst nt : ℝ) (hsp : 0 < sp) (hq : 0 < q) (hn0 : 0 < n0) (hvol : 0 < vol)
    (htt : 0 < tt) (enst : nst = n0 * q / (sp + q))
    (ent : nt = nst * (1 - exp ((-(sp + q)) * tt / vol))) :
    vol * deriv (fun tt ↦ n0 * q / (sp + q) * (1 - exp ((-(sp + q)) * tt / vol))) tt = q * (n0 - nt) - sp * nt := by
  subst ent enst
  have hder : HasDerivAt (fun tt ↦ n0 * q / (sp + q) * (1 - exp ((-(sp + q)) * tt / vol))) _ tt :=
    ((((hasDerivAt_id' _).const_mul (-(sp + q))).div_const vol).exp.const_sub 1).const_mul (n0 * q / (sp + q))
  rw [hder.deriv]
  field_simp
  ring

/-- The evaporation rate into a vapour-free chamber, q · n0, is 1 + q/sp times the steady pumped rate. -/
theorem vapour_free_evaporation_rate_eq_multiple_of_steady_pumped_rate (sp q n0 nst : ℝ) (hsp : 0 < sp) (hq : 0 < q) (hn0 : 0 < n0)
    (enst : nst = n0 * q / (sp + q)) :
    q * n0 = (1 + q / sp) * sp * nst := by
  subst enst
  field_simp

/-- The logarithmic derivative of the steady pumped rate with respect to the logarithm of the pumping speed sp, at fixed q and n0, is q/(sp + q). -/
theorem log_sensitivity_of_steady_pumped_rate_to_pumping_speed (sp q n0 : ℝ) (hsp : 0 < sp) (hq : 0 < q) (hn0 : 0 < n0) :
    sp * deriv (fun sp ↦ log (n0 / (1 / sp + 1 / q))) sp = q / (sp + q) := by
  have hder : HasDerivAt (fun sp ↦ log (n0 / (1 / sp + 1 / q))) _ sp :=
    ((hasDerivAt_const _ n0).fun_div (((hasDerivAt_const _ 1).fun_div (hasDerivAt_id' _) (by positivity)).add_const (1 / q)) (by positivity)).log (by positivity)
  rw [hder.deriv]
  field_simp
  ring

/-- The logarithmic derivative of the steady pumped rate with respect to the logarithm of the surface quantity q, at fixed sp and n0, is sp/(sp + q). -/
theorem log_sensitivity_of_steady_pumped_rate_to_surface_coefficient (sp q n0 : ℝ) (hsp : 0 < sp) (hq : 0 < q) (hn0 : 0 < n0) :
    q * deriv (fun q ↦ log (n0 / (1 / sp + 1 / q))) q = sp / (sp + q) := by
  have hder : HasDerivAt (fun q ↦ log (n0 / (1 / sp + 1 / q))) _ q :=
    ((hasDerivAt_const _ n0).fun_div (((hasDerivAt_const _ 1).fun_div (hasDerivAt_id' _) (by positivity)).const_add (1 / sp)) (by positivity)).log (by positivity)
  rw [hder.deriv]
  field_simp
  ring

end PumpingAwayTheVapourOfAn
